import Mathlib

/-!
# Composition and strain from two Raman lines of SiGe

Two Raman lines of a (001) SiₓGe₁₋ₓ layer are used to find its composition x (the atomic fraction of Si) and its in-plane strain e: line 1 is the Ge-Ge mode, line 2 the Si-Ge mode. The shift of a line is its measured wavenumber minus a fixed reference wavenumber. Apart from reading errors, each shift is taken to be linear in x and e, with constant coefficients. a1 and a2 are the derivatives of the shifts of lines 1 and 2 with respect to x at fixed e; b1 and b2 are those with respect to e at fixed x. For a given x, u1 and u2 are the remainders of the measured shifts after a1·x and a2·x are subtracted. The pairs (a1, a2), (b1, b2) and (u1, u2) are treated as vectors in the plane of the two shifts.
-/

open Real

namespace CompositionAndStrainFromTwoRaman

/-- The product of the squared lengths of the strain vector (b1, b2) and the remainder vector (u1, u2), minus the square of their scalar product, equals the square of b2·u1 − b1·u2. -/
theorem strain_remainder_sq_lengths_mul_sub_dot_sq_eq_det_sq (b1 b2 u1 u2 : ℝ) :
    (b1 ^ 2 + b2 ^ 2) * (u1 ^ 2 + u2 ^ 2) - (b1 * u1 + b2 * u2) ^ 2 = (b2 * u1 - b1 * u2) ^ 2 := by
  ring

/-- The product of the squared lengths of the composition vector (a1, a2) and the strain vector (b1, b2) equals the square of their determinant a1·b2 − a2·b1 plus the square of their scalar product. -/
theorem composition_strain_sq_lengths_mul_eq_det_sq_add_dot_sq (a1 a2 b1 b2 : ℝ) :
    (a1 ^ 2 + a2 ^ 2) * (b1 ^ 2 + b2 ^ 2) = (a1 * b2 - a2 * b1) ^ 2 + (a1 * b1 + a2 * b2) ^ 2 := by
  ring

end CompositionAndStrainFromTwoRaman
